import Mathlib

/-!
# Edge densities of a linear size distribution in a group of oxygen precipitates

Oxygen precipitates in silicon are grouped by size, the number of oxygen atoms they contain. A group covers q consecutive sizes and has total number density P. The offset d is the mean size minus the size at the group's centre. Counted from the smallest size, the position k in the group runs from 0 to q − 1, and the centre lies at (q − 1)/2.

The density per size is taken to be the straight line that preserves both the number of precipitates and their oxygen content:

f(k) = P/q + 12·P·d·(k − (q − 1)/2)/(q(q² − 1)).

This formula is the premise; the theorems evaluate it at the two edges, where precipitates pass to the neighbouring groups. Both assume that q, P and d are positive and that q(q² − 1) ≠ 0.
-/

open Real

namespace EdgeDensitiesOfALinearSize

/-- At the smallest size of the group, k = 0, the linear distribution has the value (P/q)(1 − 6d/(q + 1)). -/
theorem linear_density_at_lower_edge (q d P : ℝ) (hq : 0 < q) (hd : 0 < d) (hP : 0 < P) (hne : q * (q ^ 2 - 1) ≠ 0) :
    P / q + 12 * P * d * (0 - (q - 1) / 2) / (q * (q ^ 2 - 1)) = P / q * (1 - 6 * d / (q + 1)) := by
  grind

/-- At the largest size of the group, k = q − 1, the linear distribution has the value (P/q)(1 + 6d/(q + 1)). -/
theorem linear_density_at_upper_edge (q d P : ℝ) (hq : 0 < q) (hd : 0 < d) (hP : 0 < P) (hne : q * (q ^ 2 - 1) ≠ 0) :
    P / q + 12 * P * d * (q - 1 - (q - 1) / 2) / (q * (q ^ 2 - 1)) = P / q * (1 + 6 * d / (q + 1)) := by
  grind

end EdgeDensitiesOfALinearSize
